import Mathlib

/-!
# Mixing energy of two metals in a pinned surface layer

Metals A and B share a layer whose atoms sit on substrate sites. Nearest neighbours are joined by harmonic bonds, all of length a, which the substrate fixes; in a free crystal a can adjust. AA and BB bonds have natural lengths bA and bB and energies eA and eB at these lengths. AB bonds have the natural length (bA + bB)/2 and, at that length, the energy (eA + eB + w)/2, so w is the chemical cost of turning one AA and one BB bond into two AB bonds. The spring constant is k for all bonds, or, in the unequal case, kA for AA, kB1 for BB and their mean for AB. The bond energies at length a are phiAA, phiAB and phiBB. A fraction x of the sites holds A, and bm = x bA + (1 − x) bB. The energies per bond, without adhesion, are mixed for random occupation and separated for large pure domains.
-/

open Real

namespace MixingEnergyOfTwoMetalsIn

/-- At the common bond length a, turning one AA and one BB bond into two AB bonds changes the energy by w − k(bA − bB)²/4, which does not depend on a. -/
theorem effective_mixing_parameter_of_pinned_layer (k a bA bB w eA eB phiAA phiAB phiBB : ℝ) (hk : 0 < k) (ha : 0 < a) (hbA : 0 < bA)
    (hbB : 0 < bB) (hw : 0 < w) (ephiAA : phiAA = eA + k * (a - bA) ^ 2 / 2)
    (ephiAB : phiAB = (eA + eB + w) / 2 + k * (a - (bA + bB) / 2) ^ 2 / 2)
    (ephiBB : phiBB = eB + k * (a - bB) ^ 2 / 2) :
    2 * phiAB - phiAA - phiBB = w - k * (bA - bB) ^ 2 / 4 := by
  subst ephiBB ephiAB ephiAA
  ring

/-- The energy per bond of the random layer minus that of the separated layer is the chemical term w x(1 − x) minus the elastic term k(bA − bB)² x(1 − x)/4. -/
theorem random_mixing_energy_per_bond_of_pinned_layer (x k a bA bB w eA eB phiAA phiAB phiBB mixed separated : ℝ) (hx : 0 < x) (hk : 0 < k)
    (ha : 0 < a) (hbA : 0 < bA) (hbB : 0 < bB) (hw : 0 < w)
    (ephiAA : phiAA = eA + k * (a - bA) ^ 2 / 2)
    (ephiAB : phiAB = (eA + eB + w) / 2 + k * (a - (bA + bB) / 2) ^ 2 / 2)
    (ephiBB : phiBB = eB + k * (a - bB) ^ 2 / 2)
    (emixed : mixed = x ^ 2 * phiAA + 2 * x * (1 - x) * phiAB + (1 - x) ^ 2 * phiBB)
    (eseparated : separated = x * phiAA + (1 - x) * phiBB) :
    mixed - separated = w * x * (1 - x) - k * (bA - bB) ^ 2 * x * (1 - x) / 4 := by
  subst eseparated emixed ephiBB ephiAB ephiAA
  ring

/-- The derivative of the elastic energy per bond of a random mixture with respect to the common bond length a is k(a − bm). -/
theorem deriv_elastic_energy_of_random_mixture (x k a bA bB bm : ℝ) (hx : 0 < x) (hk : 0 < k) (ha : 0 < a) (hbA : 0 < bA) (hbB : 0 < bB)
    (ebm : bm = x * bA + (1 - x) * bB) :
    deriv (fun a ↦ x ^ 2 * k * (a - bA) ^ 2 / 2 + x * (1 - x) * k * (a - (bA + bB) / 2) ^ 2 + (1 - x) ^ 2 * k * (a - bB) ^ 2 / 2) a = k * (a - bm) := by
  subst ebm
  have hder : HasDerivAt (fun a ↦ x ^ 2 * k * (a - bA) ^ 2 / 2 + x * (1 - x) * k * (a - (bA + bB) / 2) ^ 2 + (1 - x) ^ 2 * k * (a - bB) ^ 2 / 2) _ a :=
    ((((((hasDerivAt_id' _).sub_const bA).fun_pow 2).const_mul (x ^ 2 * k)).div_const 2).fun_add ((((hasDerivAt_id' _).sub_const ((bA + bB) / 2)).fun_pow 2).const_mul (x * (1 - x) * k))).fun_add (((((hasDerivAt_id' _).sub_const bB).fun_pow 2).const_mul ((1 - x) ^ 2 * k)).div_const 2)
  rw [hder.deriv]
  ring

/-- When all bonds of a random mixture have the mean natural length bm, the elastic energy per bond is k x(1 − x)(bA − bB)²/4. -/
theorem elastic_energy_of_random_mixture_at_mean_length (x k bA bB bm : ℝ) (hx : 0 < x) (hk : 0 < k) (hbA : 0 < bA) (hbB : 0 < bB)
    (ebm : bm = x * bA + (1 - x) * bB) :
    x ^ 2 * k * (bm - bA) ^ 2 / 2 + x * (1 - x) * k * (bm - (bA + bB) / 2) ^ 2 + (1 - x) ^ 2 * k * (bm - bB) ^ 2 / 2 = k * x * (1 - x) * (bA - bB) ^ 2 / 4 := by
  subst ebm
  ring

/-- With unequal spring constants and all bonds at the natural length bB, the elastic energy of two AB bonds minus that of one AA bond is −(3kA − kB1)(bA − bB)²/8. -/
theorem elastic_exchange_energy_with_unequal_springs (bA bB kA kB1 : ℝ) (hbA : 0 < bA) (hbB : 0 < bB) (hkA : 0 < kA) (hkB1 : 0 < kB1) :
    (kA + kB1) / 2 * (bB - (bA + bB) / 2) ^ 2 - kA * (bB - bA) ^ 2 / 2 = (-(3 * kA - kB1)) * (bA - bB) ^ 2 / 8 := by
  ring

end MixingEnergyOfTwoMetalsIn
